import Mathlib

/-!
# Caprolactam leaving a nylon slab: the partition ratio and the mean emission time

Caprolactam diffuses, without reaction, out of a nylon slab of thickness Ls, sealed at position x = 0 and open to clean air at x = Ls. The initial concentration cs is uniform and the diffusivity Ds is constant. The outward flux is the air transfer velocity hs times the gas concentration at the surface. Ks is the constant equilibrium ratio of polymer to gas concentration there. The concentration c in the polymer thus obeys −Ds·∂c/∂x = hs·c/Ks at x = Ls, and the Biot number is Bs = hs·Ls/(Ds·Ks). All parameters are positive.

The following expressions are taken as given. The time integral of c is W(x) = cs·(Ls² − x²)/(2·Ds) + Ks·cs·Ls/hs. The mean emission time is Ls²/(3·Ds) + Ks·Ls/hs. Wrongly omitting Ks from the surface condition gives Ls²/(3·Ds) + Ls/hs instead.
-/

open Real

namespace CaprolactamLeavingANylonSlabThe

/-- The profile W satisfies the condition at the open face, −Ds·W′(Ls) = hs·W(Ls)/Ks, where W′ is the derivative with respect to x. -/
theorem time_integrated_profile_satisfies_surface_condition (Ls Ds hs Ks cs : ℝ) (hLs : 0 < Ls) (hDs : 0 < Ds) (hhs : 0 < hs) (hKs : 0 < Ks)
    (hcs : 0 < cs) :
    (-Ds) * deriv (fun x ↦ cs * (Ls ^ 2 - x ^ 2) / (2 * Ds) + Ks * cs * Ls / hs) Ls = hs * (cs * (Ls ^ 2 - Ls ^ 2) / (2 * Ds) + Ks * cs * Ls / hs) / Ks := by
  have hder : HasDerivAt (fun x ↦ cs * (Ls ^ 2 - x ^ 2) / (2 * Ds) + Ks * cs * Ls / hs) _ Ls :=
    (((((hasDerivAt_id' _).fun_pow 2).const_sub (Ls ^ 2)).const_mul cs).div_const (2 * Ds)).add_const (Ks * cs * Ls / hs)
  rw [hder.deriv]
  field_simp
  ring

/-- The expression for the mean emission time, divided by the one that omits the partition ratio, equals (Bs + 3)/(Bs + 3/Ks), with Bs written out as hs·Ls/(Ds·Ks). -/
theorem mean_emission_time_ratio_in_terms_of_biot_number (Ls Ds hs Ks : ℝ) (hLs : 0 < Ls) (hDs : 0 < Ds) (hhs : 0 < hs) (hKs : 0 < Ks) :
    (Ls ^ 2 / (3 * Ds) + Ks * Ls / hs) / (Ls ^ 2 / (3 * Ds) + Ls / hs) = (hs * Ls / (Ds * Ks) + 3) / (hs * Ls / (Ds * Ks) + 3 / Ks) := by
  field_simp

/-- The ratio (Bs + 3)/(Bs + 3/Ks) of the correct to the wrong mean emission time, minus one, equals 3·(1 − 1/Ks)/(Bs + 3/Ks). -/
theorem mean_emission_time_ratio_minus_one (Ks Bs : ℝ) (hKs : 0 < Ks) (hBs : 0 < Bs) :
    (Bs + 3) / (Bs + 3 / Ks) - 1 = 3 * (1 - 1 / Ks) / (Bs + 3 / Ks) := by
  field_simp
  ring

end CaprolactamLeavingANylonSlabThe
